import Mathlib

/-!
# Energy transfer in an elastic collision of an ion with an atom at rest

An ion collides elastically with a free atom at rest in the laboratory, and Newtonian mechanics holds. The symbol a is the mass of the atom divided by the mass of the ion. In a head-on collision the ion keeps the fraction ((1 − a)/(1 + a))² of its initial kinetic energy. If the ion is heavier than the atom (a < 1), its laboratory scattering angle has a maximum below 90°, and at this angle the ion keeps the fraction (1 − a)/(1 + a). Both fractions are taken as given here. The rest of the initial kinetic energy goes to the atom.
-/

open Real

namespace EnergyTransferInAnElasticCollision

/-- If the ion keeps the fraction ((1 − a)/(1 + a))² of its kinetic energy, as in a head-on collision, the atom receives the fraction 4a/(1 + a)². -/
theorem head_on_energy_transfer_fraction (a : ℝ) (ha : 0 < a) :
    1 - ((1 - a) / (1 + a)) ^ 2 = 4 * a / (1 + a) ^ 2 := by
  field_simp
  ring

/-- If the ion keeps the fraction (1 − a)/(1 + a) of its kinetic energy, as a heavier ion does at its maximum laboratory scattering angle, the atom receives the fraction 2a/(1 + a). -/
theorem max_angle_energy_transfer_fraction (a : ℝ) (ha : 0 < a) :
    1 - (1 - a) / (1 + a) = 2 * a / (1 + a) := by
  field_simp
  ring

end EnergyTransferInAnElasticCollision
